import Mathlib

/-!
# Alloy analogy for the Hubbard model: average Green function and zero mean scattering

In the alloy analogy for the paramagnetic Hubbard model with 1 − x electrons per site, an electron of one spin moves while the opposite spins stay frozen, independently and at random from site to site. It then sees a binary alloy with site energy −U/2 with probability (1 + x)/2 and +U/2 with probability (1 − x)/2, where U is the on-site repulsion. The lattice is a Bethe lattice with infinite coordination. Ft is the average local Green function, and a = z − D²Ft/4, where z is the energy measured from the symmetric point and D is the half-width of the band at U = 0. St = a − 1/Ft is the self-energy, the uniform site energy that reproduces Ft on the same lattice. Here a is taken real and positive, and x is positive.
-/

open Real

namespace AlloyAnalogyForTheHubbardModel

/-- The average of 1/(a − ε) over the two site energies ε = −U/2 and ε = +U/2, with weights (1 + x)/2 and (1 − x)/2, equals (a − xU/2)/(a² − U²/4). -/
theorem average_green_function_as_single_fraction (U x a Ft : ℝ) (hU : 0 < U) (hx : 0 < x) (ha : 0 < a) (hne : a - U / 2 ≠ 0)
    (hne1 : a ^ 2 - U ^ 2 / 4 ≠ 0)
    (eFt : Ft = (1 + x) / 2 / (a + U / 2) + (1 - x) / 2 / (a - U / 2)) :
    Ft = (a - x * U / 2) / (a ^ 2 - U ^ 2 / 4) := by
  subst eFt
  grind

/-- If Ft is the average of 1/(a − ε) over the two site energies and the self-energy is a − 1/Ft, the single-site T-matrix (ε − St)/(1 − (ε − St)Ft) averages to zero over the same two energies. -/
theorem average_single_site_t_matrix_eq_zero (U x a Ft St : ℝ) (hU : 0 < U) (hx : 0 < x) (ha : 0 < a) (hne : a - U / 2 ≠ 0)
    (hne1 : Ft ≠ 0) (hne2 : 1 - ((-U) / 2 - St) * Ft ≠ 0) (hne3 : 1 - (U / 2 - St) * Ft ≠ 0)
    (eFt : Ft = (1 + x) / 2 / (a + U / 2) + (1 - x) / 2 / (a - U / 2))
    (eSt : St = a - 1 / Ft) :
    (1 + x) / 2 * ((-U) / 2 - St) / (1 - ((-U) / 2 - St) * Ft) + (1 - x) / 2 * (U / 2 - St) / (1 - (U / 2 - St) * Ft) = 0 := by
  subst eSt eFt
  grind

end AlloyAnalogyForTheHubbardModel
